import Mathlib

/-!
# Amplification factor of the trapezoidal rule for an inductor discharging through a resistance

An inductor L carries a current until a switch opens, after which the current flows through the switch's leakage resistance R alone. With constant L and R and no capacitance, the switch voltage obeys dv/dt = −v/τ, with time constant τ = L/R. A simulator integrates this equation by the trapezoidal rule with a fixed step h, so that successive samples satisfy vₙ₊₁ − vₙ = −(h/(2τ))(vₙ + vₙ₊₁). Each step multiplies the voltage by the amplification factor g = (1 − h/(2τ))/(1 + h/(2τ)).

In the theorems, hs is the time step h and ts is the time constant τ, both assumed positive. The theorems are algebraic identities for g, which appears written out in terms of hs and ts.
-/

open Real

namespace AmplificationFactorOfTheTrapezoidalRule

/-- The amplification factor g = (1 − h/(2τ))/(1 + h/(2τ)) satisfies g − 1 = −(h/(2τ))(1 + g), which is the trapezoidal step equation with vₙ = 1 and vₙ₊₁ = g. -/
theorem amplification_factor_satisfies_trapezoidal_step (hs ts : ℝ) (hhs : 0 < hs) (hts : 0 < ts) :
    (1 - hs / (2 * ts)) / (1 + hs / (2 * ts)) - 1 = (-hs) / (2 * ts) * (1 + (1 - hs / (2 * ts)) / (1 + hs / (2 * ts))) := by
  field_simp
  ring

/-- At a fixed step h, replacing the time constant τ by h²/(4τ) turns the amplification factor g into −g. -/
theorem amplification_factor_negated_by_time_constant_swap (hs ts : ℝ) (hhs : 0 < hs) (hts : 0 < ts) :
    (1 - hs / (2 * (hs ^ 2 / (4 * ts)))) / (1 + hs / (2 * (hs ^ 2 / (4 * ts)))) = (-(1 - hs / (2 * ts))) / (1 + hs / (2 * ts)) := by
  field_simp
  ring

end AmplificationFactorOfTheTrapezoidalRule
